import Mathlib

/-!
# Momentum moments of signed-particle pairs in a cosine potential

The Wigner function of an electron in the potential V(x) = U cos(qx) is represented by particles that carry a sign +1 or −1. A positive particle at position x with momentum p creates pairs of new particles at the same position, at the mean rate |U sin(qx)|/ħ, and itself continues unchanged. In each pair, the particle with momentum p + ħq/2 has the sign of sin(qx), and the one with momentum p − ħq/2 has the opposite sign.

In the theorems, U is the amplitude of the potential, q its wave number and hb the reduced Planck constant ħ. The factor U / hb * sin (q * x) is the pair creation rate times the sign of the particle with the higher momentum. The derivative of the potential is taken with respect to x.
-/

open Real

namespace MomentumMomentsOfSignedParticlePairs

/-- The created pairs change the sign-weighted sum of momenta at the mean rate −dV/dx, which is the classical force. -/
theorem pair_momentum_rate_eq_classical_force (x q U p hb : ℝ) (hx : 0 < x) (hq : 0 < q) (hU : 0 < U) (hp : 0 < p) (hhb : 0 < hb) :
    U / hb * sin (q * x) * (p + hb * q / 2 - (p - hb * q / 2)) = -deriv (fun x ↦ U * cos (q * x)) x := by
  have hder : HasDerivAt (fun x ↦ U * cos (q * x)) _ x :=
    ((hasDerivAt_id' _).const_mul q).cos.const_mul U
  rw [hder.deriv]
  field_simp
  ring

/-- The created pairs change the sign-weighted sum of squared momenta at the mean rate −2p dV/dx, which is the classical value for a particle of momentum p. -/
theorem pair_squared_momentum_rate_eq_classical_rate (x q U p hb : ℝ) (hx : 0 < x) (hq : 0 < q) (hU : 0 < U) (hp : 0 < p) (hhb : 0 < hb) :
    U / hb * sin (q * x) * ((p + hb * q / 2) ^ 2 - (p - hb * q / 2) ^ 2) = (-2) * p * deriv (fun x ↦ U * cos (q * x)) x := by
  have hder : HasDerivAt (fun x ↦ U * cos (q * x)) _ x :=
    ((hasDerivAt_id' _).const_mul q).cos.const_mul U
  rw [hder.deriv]
  field_simp
  ring

end MomentumMomentsOfSignedParticlePairs
